import Mathlib

/-!
# Two algebraic steps in correcting Wigner's estimate of the 3j symbol

For integer angular momenta j₁, j₂, j₃ (in units of ħ) with zero projections, an even sum and the triangle rule satisfied, Wigner estimates the squared 3j symbol as 1/(2πA). Here A is the area of the triangle with sides sa = j₁ + ½, sb = j₂ + ½ and sc = j₃ + ½. In the vector model, sc² = sa² + sb² + 2·sa·sb·cos φ and A = ½·sa·sb·sin φ, where φ is the angle between the first two vectors.

The exact square is the estimate times one factor G(x) = √x·Γ(x + ¼)/Γ(x + ¾) for each of the four factors x in Heron's formula for A². The integral ln G(x) = −∫₀^∞ exp(−xt)·(1 − sech(t/4))/(2t) dt is bounded using polynomial bounds on 1 − sech v, where v = t/4 > 0. The theorems prove two polynomial identities used in this derivation.
-/

open Real

namespace TwoAlgebraicStepsInCorrectingWigner

/-- For positive lengths sa, sb, sc, the expression (4·sa²·sb² − (sc² − sa² − sb²)²)/16 for the squared area of the triangle equals the product of the four Heron factors: the semiperimeter, and the semiperimeter minus each side. -/
theorem squared_area_eq_product_of_heron_factors (sa sb sc : ℝ) (hsa : 0 < sa) (hsb : 0 < sb) (hsc : 0 < sc) :
    (4 * sa ^ 2 * sb ^ 2 - (sc ^ 2 - sa ^ 2 - sb ^ 2) ^ 2) / 16 = (sa + sb + sc) / 2 * ((sb + sc - sa) / 2) * ((sa + sc - sb) / 2) * ((sa + sb - sc) / 2) := by
  ring

/-- For v > 0, the product of 1 + v²/2 + v⁴/24 and 1 − v²/2 + 5v⁴/24, the fourth-order Taylor polynomials of cosh v and sech v, equals 1 + v⁶/12 + 5v⁸/576. -/
theorem product_of_cosh_and_sech_quartic_taylor_polynomials (v : ℝ) (hv : 0 < v) :
    (1 + v ^ 2 / 2 + v ^ 4 / 24) * (1 - v ^ 2 / 2 + 5 * v ^ 4 / 24) = 1 + v ^ 6 / 12 + 5 * v ^ 8 / 576 := by
  ring

end TwoAlgebraicStepsInCorrectingWigner
